import Mathlib

/-!
# Repeated crossings in a tunnel junction: reflection and random phases

Two normal metal electrodes are joined by a tunnel barrier. Electrons are independent, each electrode has m channels per spin, and the densities of states per channel, ν_L and ν_R, and the couplings T_ba from left channel a to right channel b do not depend on energy. The real part of the local propagator vanishes in each channel. The dimensionless coupling matrix is W_ba = π√(ν_L ν_R) T_ba, and x is an eigenvalue of W†W. With repeated crossings of the barrier included, the transmission probability belonging to x is 4x/(1 + x)². For the second theorem, all elements of W have the same modulus w and independent random phases, and the mean of the trace of (W†W)² is taken over these phases.
-/

open Real

namespace RepeatedCrossingsInATunnelJunction

/-- For x > 0, the reflection probability, one minus the transmission 4x/(1 + x)², equals the square of (1 − x)/(1 + x). -/
theorem one_sub_transmission_eq_sq (x : ℝ) (hx : 0 < x) :
    1 - 4 * x / (1 + x) ^ 2 = ((1 - x) / (1 + x)) ^ 2 := by
  field_simp
  ring

/-- In units of w⁴, the diagonal part m³ and the off-diagonal part m²(m − 1) of the mean trace of (W†W)² add up to m²(2m − 1). -/
theorem random_phase_mean_trace_sum (m : ℝ) (hm : 0 < m) :
    m ^ 3 + m ^ 2 * (m - 1) = m ^ 2 * (2 * m - 1) := by
  ring

end RepeatedCrossingsInATunnelJunction
